import Mathlib

/-!
# Write asymmetry of a memory cell: the error from linearising the bulk charge

An n-channel access transistor charges or discharges a constant storage capacitance, with the bit line at voltage B (writing one) or 0 (writing zero). Assume a gradual channel, drift current, constant gain factor and inversion at both channel ends. The late-time time constants have ratio τ₁/τ₀ = q(0)/q(B), where q(v) is the inversion charge divided by oxide capacitance at channel potential v:

q(v) = G − v − g(√(P+v) − √P).

Here G is the word-line voltage minus the back-biased threshold at v=0, g is the body factor, and P is the zero-bias inversion band bending plus the back-bias magnitude. Replacing the root by its tangent at v=0 gives q(v) ≈ G − nn·v, with slope factor nn = 1 + g/(2√P). The variable d is the correction to this linearised end charge: q(B) = G − nn·B + d.
-/

open Real

namespace WriteAsymmetryOfAMemoryCell

/-- At channel potential B, the tangent approximation g·B/(2√P) to the bulk-charge term exceeds the square-root expression g(√(P+B) − √P) by exactly g(√(P+B) − √P)²/(2√P). -/
theorem tangent_minus_root_bulk_charge_eq_square (B g P : ℝ) (hB : 0 < B) (hg : 0 < g) (hP : 0 < P) :
    g * B / (2 * √P) - g * (√(P + B) - √P) = g * (√(P + B) - √P) ^ 2 / (2 * √P) := by
  grind

/-- The derivative of the time-constant ratio G/(G − nn·B + d) with respect to the end-charge correction d, taken at d = 0, is −G/(G − nn·B)², provided the linearised end charge G − nn·B is nonzero. -/
theorem deriv_write_time_ratio_wrt_end_charge_correction (G nn B : ℝ) (hG : 0 < G) (hnn : 0 < nn) (hB : 0 < B) (hne : G - nn * B + 0 ≠ 0)
    (hne1 : (G - nn * B) ^ 2 ≠ 0) :
    deriv (fun d ↦ G / (G - nn * B + d)) 0 = (-G) / (G - nn * B) ^ 2 := by
  have hder : HasDerivAt (fun d ↦ G / (G - nn * B + d)) _ 0 :=
    (hasDerivAt_const _ G).fun_div ((hasDerivAt_id' _).const_add (G - nn * B)) (by positivity)
  rw [hder.deriv]
  ring

end WriteAsymmetryOfAMemoryCell
